import Mathlib

/-!
# Ham relaxation time for the capture of a dissolved metal by precipitates

A supersaturated metal dissolved in a crystal diffuses, with constant diffusion coefficient Ds, to dilute spherical precipitates of fixed radius a. There are ns precipitates per volume, occupying the volume fraction fs = (4π/3)·ns·a³. The dissolved concentration (atoms per volume) is held at Cb on every precipitate surface, and nothing else captures the metal.

For a single sphere in steady flow, r is the distance from its centre and Ca is the concentration far away. For many spheres, Ca is the uniform initial concentration and sol is the mean dissolved concentration at time t. The rate equation for sol assumes that each sphere captures at the steady single-sphere rate at every instant, with sol as the far concentration. The relaxation time of the excess sol − Cb is τ = 1/(4π·Ds·ns·a).
-/

open Real

namespace HamRelaxationTimeForTheCapture

/-- For the concentration profile C(r) = Ca − (Ca − Cb)·a/r, the inward diffusive flow 4πr²·Ds·dC/dr through a sphere of radius r equals 4π·Ds·a·(Ca − Cb), independent of r. -/
theorem steady_inward_flow_independent_of_distance (r a Ds Ca Cb : ℝ) (hr : 0 < r) (ha : 0 < a) (hDs : 0 < Ds) (hCa : 0 < Ca) (hCb : 0 < Cb) :
    4 * π * r ^ 2 * Ds * deriv (fun r ↦ Ca - (Ca - Cb) * a / r) r = 4 * π * Ds * a * (Ca - Cb) := by
  have hder : HasDerivAt (fun r ↦ Ca - (Ca - Cb) * a / r) _ r :=
    ((hasDerivAt_const _ ((Ca - Cb) * a)).fun_div (hasDerivAt_id' _) (by positivity)).const_sub Ca
  rw [hder.deriv]
  field_simp
  ring

/-- The mean concentration sol = Cb + (Ca − Cb)·exp(−4π·Ds·ns·a·t) satisfies the rate equation d(sol)/dt = −ns·4π·Ds·a·(sol − Cb) for t > 0. -/
theorem exponential_decay_satisfies_capture_rate_equation (a Ds ns t Ca Cb sol : ℝ) (ha : 0 < a) (hDs : 0 < Ds) (hns : 0 < ns) (ht : 0 < t)
    (hCa : 0 < Ca) (hCb : 0 < Cb)
    (esol : sol = Cb + (Ca - Cb) * exp ((-4) * π * Ds * ns * a * t)) :
    deriv (fun t ↦ Cb + (Ca - Cb) * exp ((-4) * π * Ds * ns * a * t)) t = (-ns) * 4 * π * Ds * a * (sol - Cb) := by
  subst esol
  have hder : HasDerivAt (fun t ↦ Cb + (Ca - Cb) * exp ((-4) * π * Ds * ns * a * t)) _ t :=
    (((hasDerivAt_id' _).const_mul ((-4) * π * Ds * ns * a)).exp.const_mul (Ca - Cb)).const_add Cb
  rw [hder.deriv]
  ring

/-- Expressed through the precipitate volume fraction fs = (4π/3)·ns·a³, the relaxation time 1/(4π·Ds·ns·a) equals a²/(3·Ds·fs). -/
theorem relaxation_time_in_terms_of_volume_fraction (a Ds ns fs : ℝ) (ha : 0 < a) (hDs : 0 < Ds) (hns : 0 < ns)
    (efs : fs = 4 * π / 3 * ns * a ^ 3) :
    1 / (4 * π * Ds * ns * a) = a ^ 2 / (3 * Ds * fs) := by
  subst efs
  field_simp

end HamRelaxationTimeForTheCapture
